import Mathlib

/-!
# Conductivity of a metal film with one rough wall

A free-electron metal film of thickness L has one smooth wall and one weakly rough wall with delta-correlated heights; sr is the height correlation integrated over the plane. Here hb is ħ, M the electron mass, kf the Fermi wave number, lam the bulk mean free path, kn a subband's wave number normal to the film, and u = kn/kf. All are positive.

Taken as premises are the bulk scattering rate hb·kf/(M·lam) and the golden-rule wall scattering rate for many occupied subbands, hb·sr·kf⁵·u²/(3π·M·L). The rates add, so the total is the bulk rate times 1 + kap·u², where kap is the ratio of wall to bulk rate at u = 1. The Boltzmann equation then gives the film's conductivity relative to the bulk as (3/2)∫₀¹ (1 − u²)/(1 + kap·u²) du. The theorems are algebraic steps in this model.
-/

open Real

namespace ConductivityOfAMetalFilmWith

/-- For an electron moving straight at the wall (u = 1), the wall scattering rate divided by the bulk scattering rate equals sr·kf⁴·lam/(3π·L). -/
theorem wall_to_bulk_rate_ratio_at_normal_incidence (hb M L sr kf lam : ℝ) (hhb : 0 < hb) (hM : 0 < M) (hL : 0 < L) (hsr : 0 < sr)
    (hkf : 0 < kf) (hlam : 0 < lam) :
    hb * sr * kf ^ 5 / (3 * π * M * L) / (hb * kf / (M * lam)) = sr * kf ^ 4 * lam / (3 * π * L) := by
  field_simp

/-- For positive kap and u, the conductivity integrand (1 − u²)/(1 + kap·u²) is the sum of the constant −1/kap and (1 + kap)/kap times 1/(1 + kap·u²). -/
theorem conductivity_integrand_partial_fractions (kap u : ℝ) (hkap : 0 < kap) (hu : 0 < u) :
    (-1) / kap + (1 + kap) / kap / (1 + kap * u ^ 2) = (1 - u ^ 2) / (1 + kap * u ^ 2) := by
  field_simp
  ring

/-- The round-trip time 2L/(hb·kn/M) across the film times the wall scattering rate, which is the lowest-order scattering probability per visit to the rough wall, equals 2·sr·kf⁴/(3π) times kn/kf. -/
theorem scattering_probability_per_wall_visit (hb M L sr kf kn : ℝ) (hhb : 0 < hb) (hM : 0 < M) (hL : 0 < L) (hsr : 0 < sr)
    (hkf : 0 < kf) (hkn : 0 < kn) :
    2 * L / (hb * kn / M) * hb * sr * kf ^ 3 * kn ^ 2 / (3 * π * M * L) = 2 * sr * kf ^ 4 / (3 * π) * kn / kf := by
  field_simp

end ConductivityOfAMetalFilmWith
